import Mathlib

/-!
# Residual layer thickness and temperature tolerance in thermal imprint

A stamp with long flat stripes of width s is pressed into a molten resist, an incompressible Newtonian liquid in lubrication flow without slip. Under a stripe, the viscosity eta and the mean excess pressure P over the cavities beside it are constant. The film has thickness h0 at time zero and hlaw at time t.

For a wafer with an edge cooler than its centre, the temperature tolerance is the difference at which the edge layer is thicker than the centre layer by the allowed fraction r. It is taken for long flow, where h0 no longer matters, with a Williams–Landel–Ferry viscosity (constants C₁, C₂, reference temperature Tᵣ). Here el = ln(1 + r), dc = C₂ + T − Tᵣ with the centre temperature T, and bb = (ln 10 / 2)·C₁·C₂.
-/

open Real

namespace ResidualLayerThicknessAndTemperatureTolerance

/-- The thickness given by the thinning law 1/h² = 1/h0² + 2·P·t/(eta·s²) changes in time at the rate −P·h³/(eta·s²). -/
theorem thinning_law_satisfies_closing_speed_equation (s eta P t h0 hlaw : ℝ) (hs : 0 < s) (heta : 0 < eta) (hP : 0 < P) (ht : 0 < t)
    (hh0 : 0 < h0) (ehlaw : hlaw = 1 / √(1 / h0 ^ 2 + 2 * P * t / (eta * s ^ 2))) :
    deriv (fun t ↦ 1 / √(1 / h0 ^ 2 + 2 * P * t / (eta * s ^ 2))) t = (-P) * hlaw ^ 3 / (eta * s ^ 2) := by
  subst ehlaw
  have hder : HasDerivAt (fun t ↦ 1 / √(1 / h0 ^ 2 + 2 * P * t / (eta * s ^ 2))) _ t :=
    (hasDerivAt_const _ 1).fun_div (((((hasDerivAt_id' _).const_mul (2 * P)).div_const (eta * s ^ 2)).const_add (1 / h0 ^ 2)).sqrt (by positivity)) (by positivity)
  rw [hder.deriv]
  ring

/-- The temperature tolerance el·dc²/(bb + el·dc) has the derivative el·dc·(2·bb + el·dc)/(bb + el·dc)² with respect to dc, at fixed el and bb. -/
theorem deriv_temperature_tolerance_wrt_dc (el dc bb : ℝ) (hel : 0 < el) (hdc : 0 < dc) (hbb : 0 < bb) :
    deriv (fun dc ↦ el * dc ^ 2 / (bb + el * dc)) dc = el * dc * (2 * bb + el * dc) / (bb + el * dc) ^ 2 := by
  have hder : HasDerivAt (fun dc ↦ el * dc ^ 2 / (bb + el * dc)) _ dc :=
    (((hasDerivAt_id' _).fun_pow 2).const_mul el).fun_div (((hasDerivAt_id' _).const_mul el).const_add bb) (by positivity)
  rw [hder.deriv]
  ring

end ResidualLayerThicknessAndTemperatureTolerance
